import Mathlib

/-!
# Mid-plane temperature of a uniformly heated gas slab with power-law thermal conductivity

Gas at rest fills a slab between two plane walls at absolute temperature Ws, a distance Gs apart. A discharge heats it uniformly with power Qs per unit volume. In the steady state it loses heat by Fourier conduction with conductivity κ(T) = Ks·(T/Ws)^rs, where Ks is the conductivity at the wall temperature and rs is the exponent. The resulting temperature profile, taken as given here, is

(T/Ws)^(rs+1) = 1 + (rs+1)·Qs·(Gs²/4 − x²)/(2·Ks·Ws),

with x measured from the mid-plane. With a = rs + 1 and the dimensionless heating parameter b = Qs·Gs²/(8·Ks·Ws), the mid-plane temperature T₀ satisfies log(T₀/Ws) = log(1 + a·b)/a, where log is the natural logarithm. The variable z stands for a·b. The theorems are algebra and calculus steps toward T₀ and its dependence on the exponent.
-/

open Real

namespace MidPlaneTemperatureOfAUniformly

/-- For positive Gs, Qs, Ks, Ws and rs, the profile's expression for (T/Ws)^(rs+1) takes the value 1 + (rs+1)·Qs·Gs²/(8·Ks·Ws) at the mid-plane x = 0. -/
theorem profile_expression_at_midplane (Gs Qs Ks Ws rs : ℝ) (hGs : 0 < Gs) (hQs : 0 < Qs) (hKs : 0 < Ks) (hWs : 0 < Ws)
    (hrs : 0 < rs) :
    1 + (rs + 1) * Qs * (Gs ^ 2 / 4 - 0 ^ 2) / (2 * Ks * Ws) = 1 + (rs + 1) * Qs * Gs ^ 2 / (8 * Ks * Ws) := by
  ring

/-- For a > 0 and a fixed heating parameter b > 0, the expression log(1 + a·b)/a for log(T₀/Ws) has the derivative (a·b/(1 + a·b) − log(1 + a·b))/a² with respect to a. -/
theorem deriv_log_midplane_temperature_ratio_wrt_exponent (b a : ℝ) (hb : 0 < b) (ha : 0 < a) :
    deriv (fun a ↦ log (1 + a * b) / a) a = (a * b / (1 + a * b) - log (1 + a * b)) / a ^ 2 := by
  have hder : HasDerivAt (fun a ↦ log (1 + a * b) / a) _ a :=
    ((((hasDerivAt_id' _).mul_const b).const_add 1).log (by positivity)).fun_div (hasDerivAt_id' _) (by positivity)
  rw [hder.deriv]
  ring

/-- For z > 0, the function log(1 + z) − z/(1 + z), which at z = a·b is the negative of the numerator in the derivative of log(T₀/Ws) with respect to a, has the derivative z/(1 + z)² with respect to z. -/
theorem deriv_log_one_add_sub_ratio (z : ℝ) (hz : 0 < z) :
    deriv (fun z ↦ log (1 + z) - z / (1 + z)) z = z / (1 + z) ^ 2 := by
  have hder : HasDerivAt (fun z ↦ log (1 + z) - z / (1 + z)) _ z :=
    (((hasDerivAt_id' _).const_add 1).log (by positivity)).fun_sub ((hasDerivAt_id' _).fun_div ((hasDerivAt_id' _).const_add 1) (by positivity))
  rw [hder.deriv]
  field_simp
  ring

end MidPlaneTemperatureOfAUniformly
